import Mathlib

/-!
# Level spacing at k = 0 in a three-p-orbital model of the Rashba effect

Independent electrons move on a square lattice with orbitals p_x, p_y and p_z on each site. The p_z level lies at zero and the other two at −Dl, with Dl > 0. The atomic spin-orbit coupling is xi L·S, with xi > 0 and L, S in units of ħ. The hopping between p_z and the in-plane orbitals, which produces the Rashba splitting, vanishes at wave vector k = 0.

The energies at k = 0 are taken as given: −Dl + xi/2 and the pair (−Dl − xi/2 ± Ws)/2, where Ws = √(Dl² + Dl·xi + 9xi²/4) is the separation within the pair. The upper member, etop = (−Dl − xi/2 + Ws)/2, becomes the p_z level as xi → 0. The theorems are algebraic steps concerning the distance from etop to the next level, −Dl + xi/2.
-/

open Real

namespace LevelSpacingAtKInA

/-- At k = 0, the energy etop minus the energy −Dl + xi/2 of the next level equals (Ws + Dl − 3xi/2)/2. -/
theorem gap_from_top_level_to_next_level (xi Dl Ws etop : ℝ) (hxi : 0 < xi) (hDl : 0 < Dl)
    (eWs : Ws = √(Dl ^ 2 + Dl * xi + 9 * xi ^ 2 / 4))
    (eetop : etop = ((-Dl) - xi / 2 + Ws) / 2) :
    etop - ((-Dl) + xi / 2) = (Ws + Dl - 3 * xi / 2) / 2 := by
  subst eetop eWs
  ring

/-- The square of the pair separation Ws exceeds (Dl − 3xi/2)² by exactly 4·Dl·xi. -/
theorem pair_separation_squared_identity (xi Dl Ws : ℝ) (hxi : 0 < xi) (hDl : 0 < Dl)
    (eWs : Ws = √(Dl ^ 2 + Dl * xi + 9 * xi ^ 2 / 4)) :
    Ws ^ 2 - (Dl - 3 * xi / 2) ^ 2 = 4 * Dl * xi := by
  subst eWs
  rw [Real.sq_sqrt (by positivity)]
  ring

end LevelSpacingAtKInA
